import Mathlib

/-!
# Sensitivity of a bubbler's vapour output to temperature and pressure

A carrier gas enters a bubbler at a fixed molar flow and takes up vapour from a pure liquid, such as BBr₃, below its boiling point. The bubbler runs in a steady state, and the carrier neither dissolves nor reacts. The gas is a uniform ideal mixture, saturated with vapour at the temperature of the liquid.

T is the absolute temperature of the liquid, P the total pressure above it, Lm the molar heat of vaporisation, taken as constant, and Rs the gas constant. The vapour pressure at T is pvs = A·exp(−Lm/(Rs·T)), where A is a constant prefactor with the unit of pressure. The effect of P on pvs is neglected. fs = pvs/(P − pvs) is the molar flow of source vapour leaving the bubbler divided by the molar flow of carrier.
-/

open Real

namespace SensitivityOfABubblerSVapour

/-- The derivative of the exponential vapour pressure with respect to temperature is Lm·pvs/(Rs·T²), as in the Clausius–Clapeyron equation. -/
theorem vapour_pressure_temperature_derivative (T Lm Rs A pvs : ℝ) (hT : 0 < T) (hLm : 0 < Lm) (hRs : 0 < Rs) (hA : 0 < A)
    (epvs : pvs = A * exp ((-Lm) / (Rs * T))) :
    deriv (fun T ↦ A * exp ((-Lm) / (Rs * T))) T = Lm * pvs / (Rs * T ^ 2) := by
  subst epvs
  have hder : HasDerivAt (fun T ↦ A * exp ((-Lm) / (Rs * T))) _ T :=
    ((hasDerivAt_const _ (-Lm)).fun_div ((hasDerivAt_id' _).const_mul Rs) (by positivity)).exp.const_mul A
  rw [hder.deriv]
  field_simp
  ring

/-- At fixed total pressure, the relative change of the vapour flow per unit of temperature is Lm/(Rs·T²), the relative slope of the vapour pressure, times P/(P − pvs). -/
theorem relative_temperature_sensitivity_of_vapour_flow (T Lm Rs P A pvs fs : ℝ) (hT : 0 < T) (hLm : 0 < Lm) (hRs : 0 < Rs) (hP : 0 < P)
    (hA : 0 < A) (hne : P - pvs ≠ 0) (hne1 : fs ≠ 0)
    (hne2 : P - A * exp ((-Lm) / (Rs * T)) ≠ 0) (epvs : pvs = A * exp ((-Lm) / (Rs * T)))
    (efs : fs = pvs / (P - pvs)) :
    deriv (fun T ↦ A * exp ((-Lm) / (Rs * T)) / (P - A * exp ((-Lm) / (Rs * T)))) T / fs = Lm / (Rs * T ^ 2) * P / (P - pvs) := by
  subst efs epvs
  have hder : HasDerivAt (fun T ↦ A * exp ((-Lm) / (Rs * T)) / (P - A * exp ((-Lm) / (Rs * T)))) _ T :=
    (((hasDerivAt_const _ (-Lm)).fun_div ((hasDerivAt_id' _).const_mul Rs) (by positivity)).exp.const_mul A).fun_div ((((hasDerivAt_const _ (-Lm)).fun_div ((hasDerivAt_id' _).const_mul Rs) (by positivity)).exp.const_mul A).const_sub P) hne2
  rw [hder.deriv]
  field_simp
  ring

/-- At fixed temperature, the logarithmic derivative of the vapour flow with respect to the logarithm of the total pressure is −P/(P − pvs). -/
theorem logarithmic_pressure_sensitivity_of_vapour_flow (T Lm Rs P A pvs fs : ℝ) (hT : 0 < T) (hLm : 0 < Lm) (hRs : 0 < Rs) (hP : 0 < P)
    (hA : 0 < A) (hne : P - pvs ≠ 0) (hne1 : fs ≠ 0)
    (hne2 : P - A * exp ((-Lm) / (Rs * T)) ≠ 0) (epvs : pvs = A * exp ((-Lm) / (Rs * T)))
    (efs : fs = pvs / (P - pvs)) :
    P * deriv (fun P ↦ A * exp ((-Lm) / (Rs * T)) / (P - A * exp ((-Lm) / (Rs * T)))) P / fs = (-P) / (P - pvs) := by
  subst efs epvs
  have hder : HasDerivAt (fun P ↦ A * exp ((-Lm) / (Rs * T)) / (P - A * exp ((-Lm) / (Rs * T)))) _ P :=
    (hasDerivAt_const _ (A * exp ((-Lm) / (Rs * T)))).fun_div ((hasDerivAt_id' _).sub_const (A * exp ((-Lm) / (Rs * T)))) hne2
  rw [hder.deriv]
  field_simp
  ring

end SensitivityOfABubblerSVapour
